import Mathlib

/-!
# First-arrival voltage and reach of a resistive transmission line

A voltage step drives a uniform, uncharged line without leakage, open at the receiver. Z₀ is the square root of inductance over capacitance. a is series resistance over inductance, T the front's one-way travel time, and z = 1/s with Laplace variable s. For source resistance Z₀, the function of z is the first arrival's transform divided by that of the step delayed by T.

The reach is the largest length at which the receiver's voltage jump meets the threshold. th is threshold over step height, sg is source resistance over Z₀, and 2 log(2/(th(1 + sg))) is the reach times resistance per length over Z₀.

A square conductor of side w has resistivity P + k/w at the reference temperature and p + k/w when cold. The gain is cold reach over reference reach at fixed Z₀, and y = 1/w.
-/

open Real

namespace FirstArrivalVoltageAndReachOf

/-- For a matched source, the first-arrival factor at z = 0 equals exp(−aT/2). -/
theorem first_arrival_factor_at_zero_inverse_s (a T : ℝ) (ha : 0 < a) (hT : 0 < T) (hne : 1 + √(1 + a * 0) ≠ 0) :
    2 * √(1 + a * 0) / (1 + √(1 + a * 0)) * exp ((-a) * T / (1 + √(1 + a * 0))) = exp ((-a) * T / 2) := by
  norm_num

/-- At zero source resistance, the derivative of the scaled reach with respect to sg is −2, whatever the positive threshold. -/
theorem scaled_reach_slope_at_zero_source_resistance (th : ℝ) (hth : 0 < th) (hne : th * (1 + 0) ≠ 0) :
    deriv (fun sg ↦ 2 * log (2 / (th * (1 + sg)))) 0 = -2 := by
  have hder : HasDerivAt (fun sg ↦ 2 * log (2 / (th * (1 + sg)))) _ 0 :=
    (((hasDerivAt_const _ 2).fun_div (((hasDerivAt_id' _).const_add 1).const_mul th) (by positivity)).log (by positivity)).const_mul 2
  rw [hder.deriv]
  field_simp
  ring

/-- At the source resistance ratio sg = 2/th − 1, the derivative of the scaled reach with respect to sg is −th. -/
theorem scaled_reach_slope_at_critical_source_resistance (th : ℝ) (hth : 0 < th) (hne : th * (1 + (2 / th - 1)) ≠ 0) :
    deriv (fun sg ↦ 2 * log (2 / (th * (1 + sg)))) (2 / th - 1) = -th := by
  have hder : HasDerivAt (fun sg ↦ 2 * log (2 / (th * (1 + sg)))) _ (2 / th - 1) :=
    (((hasDerivAt_const _ 2).fun_div (((hasDerivAt_id' _).const_add 1).const_mul th) (by positivity)).log (by positivity)).const_mul 2
  rw [hder.deriv]
  field_simp
  ring

/-- For a matched source, the derivative of the first-arrival factor with respect to z at z = 0 is exp(−aT/2) · (a/4) · (1 + aT/2). -/
theorem first_arrival_factor_slope_at_zero_inverse_s (a T : ℝ) (ha : 0 < a) (hT : 0 < T) (hne : 1 + √(1 + a * 0) ≠ 0) :
    deriv (fun z ↦ 2 * √(1 + a * z) / (1 + √(1 + a * z)) * exp ((-a) * T / (1 + √(1 + a * z)))) 0 = exp ((-a) * T / 2) * (a / 4) * (1 + a * T / 2) := by
  have hder : HasDerivAt (fun z ↦ 2 * √(1 + a * z) / (1 + √(1 + a * z)) * exp ((-a) * T / (1 + √(1 + a * z)))) _ 0 :=
    ((((((hasDerivAt_id' _).const_mul a).const_add 1).sqrt (by positivity)).const_mul 2).fun_div (((((hasDerivAt_id' _).const_mul a).const_add 1).sqrt (by positivity)).const_add 1) (by positivity)).fun_mul ((hasDerivAt_const _ ((-a) * T)).fun_div (((((hasDerivAt_id' _).const_mul a).const_add 1).sqrt (by positivity)).const_add 1) (by positivity)).exp
  rw [hder.deriv]
  simp
  ring

/-- The derivative of the cooling gain with respect to the width w, taken at w = 0, is (P − p)/k. -/
theorem cooling_gain_slope_at_zero_width (P p k : ℝ) (hP : 0 < P) (hp : 0 < p) (hk : 0 < k) (hne : p * 0 + k ≠ 0) :
    deriv (fun w ↦ (P * w + k) / (p * w + k)) 0 = (P - p) / k := by
  have hder : HasDerivAt (fun w ↦ (P * w + k) / (p * w + k)) _ 0 :=
    (((hasDerivAt_id' _).const_mul P).add_const k).fun_div (((hasDerivAt_id' _).const_mul p).add_const k) (by positivity)
  rw [hder.deriv]
  field_simp
  ring

/-- The derivative of the cooling gain with respect to the inverse width y, taken at y = 0, is −(P/p) · k · (1/p − 1/P). -/
theorem cooling_gain_slope_at_zero_inverse_width (P p k : ℝ) (hP : 0 < P) (hp : 0 < p) (hk : 0 < k) (hne : p + k * 0 ≠ 0) :
    deriv (fun y ↦ (P + k * y) / (p + k * y)) 0 = (-(P / p)) * k * (1 / p - 1 / P) := by
  have hder : HasDerivAt (fun y ↦ (P + k * y) / (p + k * y)) _ 0 :=
    (((hasDerivAt_id' _).const_mul k).const_add P).fun_div (((hasDerivAt_id' _).const_mul k).const_add p) (by positivity)
  rw [hder.deriv]
  field_simp
  ring

end FirstArrivalVoltageAndReachOf
